import Mathlib

/-!
# Urbach energy and optical gap in the Cody model

In a disordered semiconductor, the absorption edge falls exponentially below the gap, with the Urbach energy as decay energy. Each atom is modelled as a harmonic oscillator of effective mass Ms and angular frequency ws in thermal equilibrium, about a minimum shifted by a frozen displacement; hb is the reduced Planck constant. With W the total mean square displacement along one Cartesian axis, the Urbach energy is taken as Kc·W and the gap as E0 − Dc·W, so E0 is the gap extrapolated to W = 0. The zero-point value of the mean square displacement is hb/(2·Ms·ws), written u2 in the second theorem. Xs is the static mean square displacement divided by u2, and y = Θ/T is the Einstein temperature over the absolute temperature. Then W = u2·(1/tanh(y/2) + Xs).
-/

open Real

namespace UrbachEnergyAndOpticalGapIn

/-- The vibrational quantum hb·ws divided by twice the zero-point Urbach energy equals Ms·ws²/Kc. -/
theorem quantum_over_twice_zero_point_urbach_energy (Kc hb Ms ws : ℝ) (hKc : 0 < Kc) (hhb : 0 < hb) (hMs : 0 < Ms) (hws : 0 < ws) :
    hb * ws / (2 * Kc * (hb / (2 * Ms * ws))) = Ms * ws ^ 2 / Kc := by
  field_simp

/-- The gap equals its value at zero temperature without static disorder, minus Dc·u2 times the relative increase of the Urbach energy over its own value in that state. -/
theorem gap_linear_in_urbach_energy (y Xs Kc Dc u2 E0 : ℝ) (hy : 0 < y) (hXs : 0 < Xs) (hKc : 0 < Kc) (hDc : 0 < Dc)
    (hu2 : 0 < u2) (hE0 : 0 < E0) :
    E0 - Dc * u2 * (1 / tanh (y / 2) + Xs) = E0 - Dc * u2 - Dc * u2 * (Kc * u2 * (1 / tanh (y / 2) + Xs) / (Kc * u2) - 1) := by
  field_simp
  ring

end UrbachEnergyAndOpticalGapIn
